import Mathlib

/-!
# Temperature rise of a heated silicon film on oxide

A polysilicon film of length Ls and thickness ts lies on an oxide of thickness tox. The film and oxide have constant thermal conductivities ks and kox. A uniform, constant power q per unit film volume heats the film in the steady state. Heat leaves vertically through the oxide and along the film to its two ends; the top and side faces are insulated. The lower oxide face and the film ends are at the substrate temperature, and the interface has no thermal resistance. The film temperature depends only on the position x along the film, measured from its midpoint. Its rise above the substrate temperature is θ(x) = (q·ts·tox/kox)·(1 − cosh(x/lam)/cosh(Ls/(2·lam))), where lam = √(ks·ts·tox/kox) is the thermal healing length. An equation of the form θ + 1 = 1 says that θ is zero.
-/

open Real

namespace TemperatureRiseOfAHeatedSilicon

/-- The temperature profile gives zero rise above the substrate temperature at the right end of the film, x = Ls/2. -/
theorem temperature_rise_zero_at_right_end (ks kox ts tox q Ls : ℝ) (hks : 0 < ks) (hkox : 0 < kox) (hts : 0 < ts) (htox : 0 < tox)
    (hq : 0 < q) (hLs : 0 < Ls) :
    q * ts * tox / kox * (1 - cosh (Ls / 2 / √(ks * ts * tox / kox)) / cosh (Ls / (2 * √(ks * ts * tox / kox)))) + 1 = 1 := by
  field_simp
  ring

/-- The temperature profile gives zero rise above the substrate temperature at the left end of the film, x = −Ls/2. -/
theorem temperature_rise_zero_at_left_end (ks kox ts tox q Ls : ℝ) (hks : 0 < ks) (hkox : 0 < kox) (hts : 0 < ts) (htox : 0 < tox)
    (hq : 0 < q) (hLs : 0 < Ls) :
    q * ts * tox / kox * (1 - cosh ((-Ls) / 2 / √(ks * ts * tox / kox)) / cosh (Ls / (2 * √(ks * ts * tox / kox)))) + 1 = 1 := by
  simp only [Real.sinh_eq, Real.cosh_eq, Real.tanh_eq_sinh_div_cosh]
  field_simp
  ring

/-- At the midpoint of the film, x = 0, the temperature profile gives the rise (q·ts·tox/kox)·(1 − 1/cosh(Ls/(2·lam))). -/
theorem temperature_rise_at_midpoint (ks kox ts tox q Ls lam : ℝ) (hks : 0 < ks) (hkox : 0 < kox) (hts : 0 < ts)
    (htox : 0 < tox) (hq : 0 < q) (hLs : 0 < Ls) (elam : lam = √(ks * ts * tox / kox)) :
    q * ts * tox / kox * (1 - cosh (0 / √(ks * ts * tox / kox)) / cosh (Ls / (2 * √(ks * ts * tox / kox)))) = q * ts * tox / kox * (1 - 1 / cosh (Ls / (2 * lam))) := by
  subst elam
  norm_num

end TemperatureRiseOfAHeatedSilicon
